import Mathlib

/-!
# Growth and etching of gallium oxide under gallium and oxygen fluxes

Gallium and active oxygen reach a Ga₂O₃ film in steady state. Gallium first forms Ga₂O; the remaining oxygen turns Ga₂O into Ga₂O₃, and unoxidised Ga₂O desorbs. Fg and Fo are the arriving fluxes of gallium and active oxygen, in atoms per area and time. For r = Fg/Fo between 2/3 and 2, the film gains Fo/2 − Fg/4 Ga₂O₃ formula units per area and time, and the desorbing Ga₂O flux divided by Fo is 3r/4 − 1/2. In this range, g is the growth rate in formula units divided by Fo, so r = 2 − 4g.

Above r = 2, surplus gallium etches the film. Fa and Fb are the gallium fluxes of two etch runs with equal Fo. Their thickness loss rates are k(Fa − 2Fo) and k(Fb − 2Fo), where k = η/(4n), η is the fraction of surplus gallium that reacts with the film, and n is the number of formula units per film volume.
-/

open Real

namespace GrowthAndEtchingOfGalliumOxide

/-- When the growth rate is Fo/2 − Fg/4, the fraction of arriving gallium that enters the film is Fo/Fg − 1/2. -/
theorem incorporated_gallium_fraction_eq (Fg Fo : ℝ) (hFg : 0 < Fg) (hFo : 0 < Fo) :
    2 * (Fo / 2 - Fg / 4) / Fg = Fo / Fg - 1 / 2 := by
  field_simp
  ring

/-- At the flux ratio 2 − 4g, the desorbing Ga₂O flux divided by the active oxygen flux is 1 − 3g. -/
theorem suboxide_desorption_in_terms_of_growth (g : ℝ) (hg : 0 < g) :
    3 * (2 - 4 * g) / 4 - 1 / 2 = 1 - 3 * g := by
  ring

/-- If two etch runs have different etch rates, their gallium fluxes and etch rates together give the active oxygen flux Fo. -/
theorem oxygen_flux_from_two_etch_rates (k Fo Fa Fb : ℝ) (hk : 0 < k) (hFo : 0 < Fo) (hFa : 0 < Fa) (hFb : 0 < Fb)
    (hne : 2 * (k * (Fb - 2 * Fo) - k * (Fa - 2 * Fo)) ≠ 0) :
    (Fa * k * (Fb - 2 * Fo) - Fb * k * (Fa - 2 * Fo)) / (2 * (k * (Fb - 2 * Fo) - k * (Fa - 2 * Fo))) = Fo := by
  grind

end GrowthAndEtchingOfGalliumOxide
